import Mathlib

/-!
# Cuspless approximations to the 1s orbital: a parabolic cap and the Gaussian overlap

One electron is bound to a point nucleus of charge Z, in atomic units. Its ground state is proportional to exp(−r), where r is Z times the distance from the nucleus. Two approximations without a cusp are considered.

In the first, exp(−r) is replaced for r ≤ x by the parabolic cap exp(−x)·[1 + (x² − r²)/(2x)]. In the two cap theorems, x > 0 is Z times the cap radius, and the bracket is called the cap factor.

In the second, the orbital is fitted by normalised s-type Gaussians centred on the nucleus. In the overlap theorem, x > 0 and y > 0 are the exponents of two such Gaussians. Sxy = (2√(xy)/(x + y))^(3/2) is their overlap integral, whose form is taken as given, and Dxy stands for 3(y − x)/(4(x + y))·Sxy.
-/

open Real

namespace CusplessApproximationsToTheSOrbital

/-- At the edge of the cap, r = x, the cap factor 1 + (x² − r²)/(2x) equals 1. -/
theorem cap_factor_eq_one_at_cap_radius (x : ℝ) (hx : 0 < x) :
    1 + (x ^ 2 - x ^ 2) / (2 * x) = 1 := by
  ring

/-- At the edge of the cap, r = x, the derivative of the cap factor with respect to the scaled radius r equals −1. -/
theorem cap_factor_slope_eq_neg_one_at_cap_radius (x : ℝ) (hx : 0 < x) :
    deriv (fun r ↦ 1 + (x ^ 2 - r ^ 2) / (2 * x)) x = -1 := by
  have hder : HasDerivAt (fun r ↦ 1 + (x ^ 2 - r ^ 2) / (2 * x)) _ x :=
    ((((hasDerivAt_id' _).fun_pow 2).const_sub (x ^ 2)).div_const (2 * x)).const_add 1
  rw [hder.deriv]
  field_simp
  ring

/-- For two normalised s-type Gaussians with exponents x and y, x times the derivative of their overlap with respect to x, at fixed y, equals 3(y − x)/(4(x + y)) times the overlap. -/
theorem exponent_mul_deriv_gaussian_overlap (x y Sxy Dxy : ℝ) (hx : 0 < x) (hy : 0 < y)
    (eSxy : Sxy = (√(2 * √(x * y) / (x + y))) ^ 3)
    (eDxy : Dxy = 3 * (y - x) / (4 * (x + y)) * Sxy) :
    x * deriv (fun x ↦ (√(2 * √(x * y) / (x + y))) ^ 3) x = Dxy := by
  subst eDxy eSxy
  have hder : HasDerivAt (fun x ↦ (√(2 * √(x * y) / (x + y))) ^ 3) _ x :=
    ((((((hasDerivAt_id' _).mul_const y).sqrt (by positivity)).const_mul 2).fun_div ((hasDerivAt_id' _).add_const y) (by positivity)).sqrt (by positivity)).fun_pow 3
  rw [hder.deriv]
  grind

end CusplessApproximationsToTheSOrbital
